import Mathlib

/-!
# Sensitivity of the electron mobility inferred from readings on a Schottky diode

An n-type 4H-SiC Schottky diode has a uniformly doped drift layer, just thick enough to be fully depleted at breakdown. The premises are the depletion approximation, fully ionised donors and, in forward conduction, a neutral layer with constant electron mobility. Here p is the permittivity ε of the semiconductor, v the total junction voltage at breakdown, c1 the capacitance per area measured at the total junction voltage va, and r the specific resistance (resistance times area) of the drift layer alone. Both voltages include the built-in potential, and all five quantities are positive. In this model the readings give the mobility

μ = p²·√v / (2·r·c1³·(√va)³).

The theorems take this expression as given and compute its logarithmic derivatives, which are the factors that convert a small relative error in one input into a relative error in μ, to first order.
-/

open Real

namespace SensitivityOfTheElectronMobilityInferred

/-- With the permittivity, both voltages and the specific resistance held fixed, the inferred mobility μ satisfies c1 · ∂(ln μ)/∂c1 = −3, where c1 is the capacitance per area. -/
theorem mobility_log_sensitivity_to_capacitance_eq_neg_three (p v va c1 r : ℝ) (hp : 0 < p) (hv : 0 < v) (hva : 0 < va) (hc1 : 0 < c1) (hr : 0 < r) :
    c1 * deriv (fun c1 ↦ log (p ^ 2 * √v / (2 * r * c1 ^ 3 * (√va) ^ 3))) c1 = -3 := by
  have hder : HasDerivAt (fun c1 ↦ log (p ^ 2 * √v / (2 * r * c1 ^ 3 * (√va) ^ 3))) _ c1 :=
    ((hasDerivAt_const _ (p ^ 2 * √v)).fun_div ((((hasDerivAt_id' _).fun_pow 3).const_mul (2 * r)).mul_const ((√va) ^ 3)) (by positivity)).log (by positivity)
  rw [hder.deriv]
  field_simp
  ring

/-- With both voltages, the capacitance per area and the specific resistance held fixed, the inferred mobility μ satisfies p · ∂(ln μ)/∂p = 2, where p is the assumed permittivity. -/
theorem mobility_log_sensitivity_to_permittivity_eq_two (p v va c1 r : ℝ) (hp : 0 < p) (hv : 0 < v) (hva : 0 < va) (hc1 : 0 < c1) (hr : 0 < r) :
    p * deriv (fun p ↦ log (p ^ 2 * √v / (2 * r * c1 ^ 3 * (√va) ^ 3))) p = 2 := by
  have hder : HasDerivAt (fun p ↦ log (p ^ 2 * √v / (2 * r * c1 ^ 3 * (√va) ^ 3))) _ p :=
    ((((hasDerivAt_id' _).fun_pow 2).mul_const (√v)).div_const (2 * r * c1 ^ 3 * (√va) ^ 3)).log (by positivity)
  rw [hder.deriv]
  field_simp
  ring

end SensitivityOfTheElectronMobilityInferred
